import Mathlib

/-!
# Electron distribution in a thin metal film with rough surfaces

A metal film carries a current along its plane in a weak, static electric field. The electrons obey the semiclassical Boltzmann equation with an isotropic relaxation time, to first order in the field. Each surface reflects an electron specularly with probability p; the other electrons leave it with no mean in-plane drift. Φ is the deviation of the distribution from equilibrium, divided by its value in the bulk metal, and u is the cosine of the angle between the velocity and the surface normal, taken positive.

In the first theorem, x is the distance from the surface that the electrons are moving away from, b is the bulk mean free path, and A is the relative reduction of Φ at that surface. In the second, x is instead the film thickness divided by the product of the mean free path and u.
-/

open Real

namespace ElectronDistributionInAThinMetal

/-- For electrons moving away from the surface, the profile Φ(x) = 1 − A exp(−x/(b u)) satisfies the reduced Boltzmann equation b u dΦ/dx + Φ = 1. -/
theorem exponential_profile_satisfies_boltzmann_equation (u x A b : ℝ) (hu : 0 < u) (hx : 0 < x) (hA : 0 < A) (hb : 0 < b) :
    b * u * deriv (fun x ↦ 1 - A * exp ((-x) / (b * u))) x + 1 - A * exp ((-x) / (b * u)) = 1 := by
  have hder : HasDerivAt (fun x ↦ 1 - A * exp ((-x) / (b * u))) _ x :=
    (((hasDerivAt_id' _).fun_neg.div_const (b * u)).exp.const_mul A).const_sub 1
  rw [hder.deriv]
  field_simp
  ring

/-- The average of Φ over the film thickness, 1 − (1 − p)(1 − e⁻ˣ)/(x(1 − p e⁻ˣ)), equals 1 − 1/D with D = x/(1 − p) + x/(eˣ − 1). -/
theorem thickness_average_eq_one_sub_inv_sum (x p : ℝ) (hx : 0 < x) (hp : 0 < p) (hne : x * (1 - p * exp (-x)) ≠ 0)
    (hne1 : x / (1 - p) + x / (exp x - 1) ≠ 0) (hne2 : 1 - p ≠ 0) (hne3 : exp x - 1 ≠ 0) :
    1 - (1 - p) * (1 - exp (-x)) / (x * (1 - p * exp (-x))) = 1 - 1 / (x / (1 - p) + x / (exp x - 1)) := by
  simp only [Real.exp_add, Real.exp_sub, Real.exp_neg]
  field_simp
  ring

end ElectronDistributionInAThinMetal
